import Mathlib

/-!
# Spin diffusion length in a ferromagnetic metal with two spin channels

In a collinear ferromagnetic metal, up and down electrons diffuse along x and flip elastically. The channels have energy-independent densities of states Nu, Nd (per energy and volume) and diffusion constants Du, Dd. With the rate constant W, the flip times are tu = 1/(W·Nd) from up to down and td = 1/(W·Nu) from down to up. G = W·Nu·Nd is the net flip rate per volume divided by the spin accumulation, the difference of the two electrochemical potentials. The elementary charge is q > 0, and su = q²·Nu·Du and sd = q²·Nd·Dd are the conductivities. The squared spin diffusion length is 1/(1/(Du·tu) + 1/(Dd·td)).

A film of thickness s and spin diffusion length Ls has its contact at x = 0 and an insulating back face at x = s. Without net charge current, the up-electron flux is −G·Ls² times the gradient of the accumulation.
-/

open Real

namespace SpinDiffusionLengthInAFerromagnetic

/-- The density of states divided by the flip time out of the channel is the same for up and down electrons. -/
theorem detailed_balance_of_flip_times (Nu Nd W td tu : ℝ) (hNu : 0 < Nu) (hNd : 0 < Nd) (hW : 0 < W) (etd : td = 1 / (W * Nu))
    (etu : tu = 1 / (W * Nd)) :
    Nu / tu = Nd / td := by
  subst etu etd
  field_simp

/-- For the electrochemical potential sin x and the electrostatic potential x², the diffusion and drift fluxes of up electrons add up to −Nu·Du times the derivative of the electrochemical potential. -/
theorem drift_diffusion_flux_for_sine_and_square_potentials (x Nu Du q : ℝ) (hx : 0 < x) (hNu : 0 < Nu) (hDu : 0 < Du) (hq : 0 < q) :
    (-Du) * deriv (fun x ↦ Nu * (sin x + q * x ^ 2)) x + q ^ 2 * Nu * Du * deriv (fun x ↦ x ^ 2) x / q = (-Nu) * Du * deriv (fun x ↦ sin x) x := by
  have hder1 : HasDerivAt (fun x ↦ Nu * (sin x + q * x ^ 2)) _ x :=
    ((hasDerivAt_id' _).sin.fun_add (((hasDerivAt_id' _).fun_pow 2).const_mul q)).const_mul Nu
  have hder2 : HasDerivAt (fun x ↦ x ^ 2) _ x :=
    (hasDerivAt_id' _).fun_pow 2
  have hder3 : HasDerivAt (fun x ↦ sin x) _ x :=
    (hasDerivAt_id' _).sin
  rw [hder1.deriv, hder2.deriv, hder3.deriv]
  field_simp
  ring

/-- The squared spin diffusion length equals the product of the two channel conductivities divided by q²·G times their sum. -/
theorem spin_diffusion_length_sq_from_conductivities (Nu Nd Du Dd W q G sd su td tu : ℝ) (hNu : 0 < Nu) (hNd : 0 < Nd) (hDu : 0 < Du)
    (hDd : 0 < Dd) (hW : 0 < W) (hq : 0 < q) (eG : G = W * Nu * Nd)
    (esd : sd = q ^ 2 * Nd * Dd) (esu : su = q ^ 2 * Nu * Du) (etd : td = 1 / (W * Nu))
    (etu : tu = 1 / (W * Nd)) :
    su * sd / (q ^ 2 * G * (su + sd)) = 1 / (1 / (Du * tu) + 1 / (Dd * td)) := by
  subst etu etd esu esd eG
  field_simp
  ring

/-- The effective diffusion constant (Nu + Nd)·Du·Dd/(Nu·Du + Nd·Dd), multiplied by the spin relaxation time 1/(1/tu + 1/td), gives the squared spin diffusion length. -/
theorem effective_diffusion_constant_mul_spin_relaxation_time (Nu Nd Du Dd W td tu : ℝ) (hNu : 0 < Nu) (hNd : 0 < Nd) (hDu : 0 < Du) (hDd : 0 < Dd)
    (hW : 0 < W) (etd : td = 1 / (W * Nu)) (etu : tu = 1 / (W * Nd)) :
    (Nu + Nd) * Du * Dd / (Nu * Du + Nd * Dd) / (1 / tu + 1 / td) = 1 / (1 / (Du * tu) + 1 / (Dd * td)) := by
  subst etu etd
  field_simp
  ring

/-- The mean of 1/Du and 1/Dd, each weighted with the density of states of the other channel, is the inverse of the effective diffusion constant (Nu + Nd)·Du·Dd/(Nu·Du + Nd·Dd). -/
theorem inverse_effective_diffusion_constant_as_weighted_mean (Nu Nd Du Dd : ℝ) (hNu : 0 < Nu) (hNd : 0 < Nd) (hDu : 0 < Du) (hDd : 0 < Dd) :
    (Nd / Du + Nu / Dd) / (Nu + Nd) = (Nu * Du + Nd * Dd) / ((Nu + Nd) * Du * Dd) := by
  field_simp
  ring

/-- The accumulation profile cosh((s − x)/Ls)/cosh(s/Ls), taken relative to its value at the contact, has zero slope at the back face of the film. -/
theorem accumulation_slope_zero_at_back_face (s Ls : ℝ) (hs : 0 < s) (hLs : 0 < Ls) :
    deriv (fun x ↦ cosh ((s - x) / Ls) / cosh (s / Ls)) s = 0 := by
  have hder : HasDerivAt (fun x ↦ cosh ((s - x) / Ls) / cosh (s / Ls)) _ s :=
    (((hasDerivAt_id' _).const_sub s).div_const Ls).cosh.div_const (cosh (s / Ls))
  rw [hder.deriv]
  norm_num

/-- For the profile cosh((s − x)/Ls)/cosh(s/Ls), the up-electron flux into the film at the contact, divided by G and by the accumulation there, is Ls·tanh(s/Ls). -/
theorem absorbed_spin_flux_at_contact (s Ls : ℝ) (hs : 0 < s) (hLs : 0 < Ls) :
    (-Ls ^ 2) * deriv (fun x ↦ cosh ((s - x) / Ls) / cosh (s / Ls)) 0 = Ls * tanh (s / Ls) := by
  have hder : HasDerivAt (fun x ↦ cosh ((s - x) / Ls) / cosh (s / Ls)) _ 0 :=
    (((hasDerivAt_id' _).const_sub s).div_const Ls).cosh.div_const (cosh (s / Ls))
  rw [hder.deriv]
  simp only [Real.sinh_eq, Real.cosh_eq, Real.tanh_eq_sinh_div_cosh]
  field_simp
  ring

end SpinDiffusionLengthInAFerromagnetic
